import Mathlib

/-!
# Inferring a faulty copper plating cell's spoil probability from imperfect inspection

Lots pass through copper plating cells and are labelled good or bad. A background cause makes a lot defective with probability v in every cell. One faulty cell independently spoils a lot with probability u, so its lots are defective with probability v + u(1 − v). In all cells, a defective lot is labelled good with probability ue, and a sound lot is labelled bad with probability uf. The probabilities of a bad label are w1 in the faulty cell and w0 elsewhere. With d = 1 − ue − w0 and s = 1 − ue − uf, the inferred spoil probability is q = (w1 − w0)/d and the inferred background defect probability is p₀ = (w0 − uf)/s. The theorems take their variables as positive and denominators as nonzero. Each derivative holds the other variables among w0, w1, ue and uf fixed.
-/

open Real

namespace InferringAFaultyCopperPlatingCell

/-- For a lot with defect probability v, the probability of a bad label, (1 − ue)v + uf(1 − v), equals uf + s·v. -/
theorem bad_label_probability_affine_in_defect_probability (v ue uf : ℝ) (hv : 0 < v) (hue : 0 < ue) (huf : 0 < uf) :
    (1 - ue) * v + uf * (1 - v) = uf + (1 - ue - uf) * v := by
  ring

/-- With the background bad-label probability w0 = uf + s·v, the denominator d = 1 − ue − w0 equals s(1 − v). -/
theorem spoil_probability_denominator_factorizes (v ue uf : ℝ) (hv : 0 < v) (hue : 0 < ue) (huf : 0 < uf) :
    1 - ue - (uf + (1 - ue - uf) * v) = (1 - ue - uf) * (1 - v) := by
  ring

/-- With the bad-label probabilities w1 = uf + s(v + u(1 − v)) and w0 = uf + s·v, the ratio (w1 − w0)/d equals the spoil probability u. -/
theorem inversion_recovers_spoil_probability (u v ue uf : ℝ) (hu : 0 < u) (hv : 0 < v) (hue : 0 < ue) (huf : 0 < uf)
    (hne : 1 - ue - (uf + (1 - ue - uf) * v) ≠ 0) :
    (uf + (1 - ue - uf) * (v + u * (1 - v)) - (uf + (1 - ue - uf) * v)) / (1 - ue - (uf + (1 - ue - uf) * v)) = u := by
  field_simp
  ring

/-- The derivative of the inferred spoil probability q with respect to w0, the bad-label probability outside the faulty cell, is −(1 − q)/d. -/
theorem deriv_spoil_probability_wrt_background_bad_label_probability (w0 w1 ue : ℝ) (hw0 : 0 < w0) (hw1 : 0 < w1) (hue : 0 < ue) (hne : 1 - ue - w0 ≠ 0) :
    deriv (fun w0 ↦ (w1 - w0) / (1 - ue - w0)) w0 = (-(1 - (w1 - w0) / (1 - ue - w0))) / (1 - ue - w0) := by
  have hder : HasDerivAt (fun w0 ↦ (w1 - w0) / (1 - ue - w0)) _ w0 :=
    ((hasDerivAt_id' _).const_sub w1).fun_div ((hasDerivAt_id' _).const_sub (1 - ue)) hne
  rw [hder.deriv]
  field_simp
  ring

/-- The derivative of the inferred spoil probability q with respect to ue, the probability that a defective lot is labelled good, is q/d. -/
theorem deriv_spoil_probability_wrt_missed_defect_probability (w0 w1 ue : ℝ) (hw0 : 0 < w0) (hw1 : 0 < w1) (hue : 0 < ue) (hne : 1 - ue - w0 ≠ 0) :
    deriv (fun ue ↦ (w1 - w0) / (1 - ue - w0)) ue = (w1 - w0) / (1 - ue - w0) / (1 - ue - w0) := by
  have hder : HasDerivAt (fun ue ↦ (w1 - w0) / (1 - ue - w0)) _ ue :=
    (hasDerivAt_const _ (w1 - w0)).fun_div (((hasDerivAt_id' _).const_sub 1).sub_const w0) hne
  rw [hder.deriv]
  field_simp
  ring

/-- The derivative of the inferred background defect probability p₀ with respect to uf, the probability that a sound lot is labelled bad, is −(1 − p₀)/s. -/
theorem deriv_background_defect_probability_wrt_false_reject_probability (w0 ue uf : ℝ) (hw0 : 0 < w0) (hue : 0 < ue) (huf : 0 < uf) (hne : 1 - ue - uf ≠ 0) :
    deriv (fun uf ↦ (w0 - uf) / (1 - ue - uf)) uf = (-(1 - (w0 - uf) / (1 - ue - uf))) / (1 - ue - uf) := by
  have hder : HasDerivAt (fun uf ↦ (w0 - uf) / (1 - ue - uf)) _ uf :=
    ((hasDerivAt_id' _).const_sub w0).fun_div ((hasDerivAt_id' _).const_sub (1 - ue)) hne
  rw [hder.deriv]
  field_simp
  ring

/-- The derivative of the inferred background defect probability p₀ with respect to ue, the probability that a defective lot is labelled good, is p₀/s. -/
theorem deriv_background_defect_probability_wrt_missed_defect_probability (w0 ue uf : ℝ) (hw0 : 0 < w0) (hue : 0 < ue) (huf : 0 < uf) (hne : 1 - ue - uf ≠ 0) :
    deriv (fun ue ↦ (w0 - uf) / (1 - ue - uf)) ue = (w0 - uf) / (1 - ue - uf) / (1 - ue - uf) := by
  have hder : HasDerivAt (fun ue ↦ (w0 - uf) / (1 - ue - uf)) _ ue :=
    (hasDerivAt_const _ (w0 - uf)).fun_div (((hasDerivAt_id' _).const_sub 1).sub_const uf) hne
  rw [hder.deriv]
  field_simp
  ring

end InferringAFaultyCopperPlatingCell
